import Mathlib

/-!
# Thin-film reflection fringes: phase slope, Gaussian damping and index symmetry

Light from a medium of index 1 falls normally on a lossless film of index nx on a transparent substrate of index Nx. The reflection fringes have wavenumber period Px. The product of the two interfaces' amplitude reflection coefficients is q; the period-averaged transmittance is T = 4·nx·Nx/((Nx+1)(nx²+Nx)). With constant reflection coefficients and phase linear in wavenumber, a Gaussian instrument line of standard deviation sx multiplies the fundamental fringe harmonic by exp(−u), where u = 2π²sx²/Px². Inferring sx from this factor, measured with fixed absolute error, gives a first-order relative error proportional to exp(u)/u.

In the phase derivative, z is the vacuum wavenumber, Dx the film's geometric thickness, and nx only the constant term of the phase index nx + ca·z + cb·z². Elsewhere z is sx/Px (damping derivative), u (error factor) or the film index (symmetries).
-/

open Real

namespace ThinFilmReflectionFringesPhaseSlope

/-- For a film of thickness Dx with phase index n(z) = nx + ca·z + cb·z², the derivative of the round-trip phase 4π·n(z)·z·Dx with respect to the wavenumber z is 4π·Dx times the group index n(z) + z·(ca + 2·cb·z). -/
theorem phase_slope_contains_group_index (z Dx nx ca cb : ℝ) (hz : 0 < z) (hDx : 0 < Dx) (hnx : 0 < nx) (hca : 0 < ca)
    (hcb : 0 < cb) :
    deriv (fun z ↦ 4 * π * (nx + ca * z + cb * z ^ 2) * z * Dx) z = 4 * π * Dx * (nx + ca * z + cb * z ^ 2 + z * (ca + 2 * cb * z)) := by
  have hder : HasDerivAt (fun z ↦ 4 * π * (nx + ca * z + cb * z ^ 2) * z * Dx) _ z :=
    ((((((hasDerivAt_id' _).const_mul ca).const_add nx).fun_add (((hasDerivAt_id' _).fun_pow 2).const_mul cb)).const_mul (4 * π)).fun_mul (hasDerivAt_id' _)).mul_const Dx
  rw [hder.deriv]
  ring

/-- With the group index times the thickness written as D = 1/(2·Px), the Gaussian damping factor exp(−8π²D²sx²) equals exp(−2π²sx²/Px²). -/
theorem gaussian_damping_in_terms_of_period (Px sx : ℝ) (hPx : 0 < Px) (hsx : 0 < sx) :
    exp ((-8) * π ^ 2 * (1 / (2 * Px)) ^ 2 * sx ^ 2) = exp ((-2) * π ^ 2 * sx ^ 2 / Px ^ 2) := by
  ring

/-- The product q of the amplitude reflection coefficients (1 − nx)/(1 + nx) at the film's surface and (nx − Nx)/(nx + Nx) at the substrate equals (nx − 1)(Nx − nx)/((nx + 1)(Nx + nx)). -/
theorem product_of_interface_reflection_coefficients (nx Nx : ℝ) (hnx : 0 < nx) (hNx : 0 < Nx) :
    (1 - nx) / (1 + nx) * ((nx - Nx) / (nx + Nx)) = (nx - 1) * (Nx - nx) / ((nx + 1) * (Nx + nx)) := by
  field_simp
  ring

/-- Let z be the line's standard deviation divided by the fringe period, and u = 2π²z². Then z times the derivative of the damping factor exp(−u) with respect to z equals −2u·exp(−u). -/
theorem gaussian_damping_derivative_in_relative_width (z : ℝ) (hz : 0 < z) :
    z * deriv (fun z ↦ exp ((-2) * π ^ 2 * z ^ 2)) z = (-2) * (2 * π ^ 2 * z ^ 2) * exp ((-2) * π ^ 2 * z ^ 2) := by
  have hder : HasDerivAt (fun z ↦ exp ((-2) * π ^ 2 * z ^ 2)) _ z :=
    (((hasDerivAt_id' _).fun_pow 2).const_mul ((-2) * π ^ 2)).exp
  rw [hder.deriv]
  ring

/-- For a positive damping exponent z, the factor exp(z)/z in the relative error of the line width has the derivative exp(z)·(z − 1)/z² with respect to z. -/
theorem width_error_factor_derivative (z : ℝ) (hz : 0 < z) :
    deriv (fun z ↦ exp z / z) z = exp z * (z - 1) / z ^ 2 := by
  have hder : HasDerivAt (fun z ↦ exp z / z) _ z :=
    (hasDerivAt_id' _).exp.fun_div (hasDerivAt_id' _) (by positivity)
  rw [hder.deriv]
  ring

/-- The product q = (z − 1)(Nx − z)/((z + 1)(Nx + z)) of the interface reflection coefficients is unchanged when the film index z is replaced by Nx/z. -/
theorem reflection_product_invariant_under_index_swap (z Nx : ℝ) (hz : 0 < z) (hNx : 0 < Nx) :
    (Nx / z - 1) * (Nx - Nx / z) / ((Nx / z + 1) * (Nx + Nx / z)) = (z - 1) * (Nx - z) / ((z + 1) * (Nx + z)) := by
  field_simp

/-- The period-averaged transmittance T = 4·z·Nx/((Nx + 1)(z² + Nx)) is unchanged when the film index z is replaced by Nx/z. -/
theorem mean_transmittance_invariant_under_index_swap (z Nx : ℝ) (hz : 0 < z) (hNx : 0 < Nx) :
    4 * (Nx / z) * Nx / ((Nx + 1) * ((Nx / z) ^ 2 + Nx)) = 4 * z * Nx / ((Nx + 1) * (z ^ 2 + Nx)) := by
  field_simp
  ring

end ThinFilmReflectionFringesPhaseSlope
